import Mathlib

/-!
# Heat and fluorine boundary layers over a reacting tungsten deposit

Argon with dilute F₂ flows steadily and laminarly along a thermally insulated tungsten deposit, which the transport-limited reaction W + 3 F₂ → WF₆ heats. Gas properties are constant. Heat and F₂ move by convection along the wall and by diffusion normal to it.

x is the distance from the upstream edge. At height y the velocity is bv·y^pw, with coefficient bv and exponent pw (pw = 1 is linear shear). Kd is the F₂ diffusivity D for the concentration layer, or the thermal diffusivity α for the thermal layer; Le = α/D. Each layer has thickness δ, with δ^(pw+2) = (pw+2)²·Kd·x/bv, and eta = y/δ. Fractional depletion and warming share a profile f(eta) obeying f″ + (pw+2)·eta^(pw+1)·f′ = 0. The surface temperature rise divided by the adiabatic rise is D/α = Le⁻¹ times the thermal-to-concentration thickness ratio Le^(1/(pw+2)).
-/

open Real

namespace HeatAndFluorineBoundaryLayersOver

/-- For eta > 0, the derivative of exp(−eta³) is −3·eta²·exp(−eta³). That is, the slope f′ = exp(−eta³) satisfies the profile equation for linear shear, f″ + 3·eta²·f′ = 0. -/
theorem linear_shear_profile_slope_deriv (eta : ℝ) (heta : 0 < eta) :
    deriv (fun eta ↦ exp (-eta ^ 3)) eta = (-3) * eta ^ 2 * exp (-eta ^ 3) := by
  have hder : HasDerivAt (fun eta ↦ exp (-eta ^ 3)) _ eta :=
    ((hasDerivAt_id' _).fun_pow 3).fun_neg.exp
  rw [hder.deriv]
  ring

/-- For positive x, Kd, bv and pw, the x-derivative of δ^(pw+2) = (pw+2)²·Kd·x/bv, multiplied by bv/((pw+2)·Kd), equals the constant pw + 2, the coefficient in the profile equation. -/
theorem power_law_similarity_coefficient_constant (x Kd bv pw : ℝ) (hx : 0 < x) (hKd : 0 < Kd) (hbv : 0 < bv) (hpw : 0 < pw) :
    bv * deriv (fun x ↦ (pw + 2) ^ 2 * Kd * x / bv) x / ((pw + 2) * Kd) = pw + 2 := by
  have hder : HasDerivAt (fun x ↦ (pw + 2) ^ 2 * Kd * x / bv) _ x :=
    ((hasDerivAt_id' _).const_mul ((pw + 2) ^ 2 * Kd)).div_const bv
  rw [hder.deriv]
  field_simp

/-- For pw > 0, the Lewis-number exponents −1 of the diffusivity ratio D/α and 1/(pw+2) of the layer thickness ratio add up to −(pw+1)/(pw+2). -/
theorem lewis_number_exponents_sum (pw : ℝ) (hpw : 0 < pw) :
    (-1) + 1 / (pw + 2) = (-(pw + 1)) / (pw + 2) := by
  field_simp
  ring

end HeatAndFluorineBoundaryLayersOver
